import Mathlib

/-!
# Curvature ratio of a film-coated (110) cubic wafer

A uniform (110) wafer of a cubic crystal with free edges carries a thin, perfectly bonded film whose stress is equal in all in-plane directions. Deflections are small. The wafer's curvature along [1-10] divided by that along [001] is then (2s₁₁ + 6s₁₂ + s₄₄)/[4(s₁₁ + s₁₂)], where s₁₁, s₁₂ and s₄₄ are the elastic compliances of the crystal in its cubic axes.

The symbol v is −s₁₂/s₁₁, Poisson's ratio for a pull along a cube axis. Z is the Zener anisotropy ratio 2(s₁₁ − s₁₂)/s₄₄, so that s₄₄/s₁₁ = 2(1 + v)/Z. The symbol rg is the curvature ratio written as 1 plus a term proportional to 1/Z − 1.
-/

open Real

namespace CurvatureRatioOfAFilmCoated

/-- The curvature ratio obtained from the compliances, each divided by s₁₁, equals 1 + (1 + v)(1/Z − 1)/[2(1 − v)]. -/
theorem curvature_ratio_from_poisson_and_zener_ratios (v Z rg : ℝ) (hv : 0 < v) (hZ : 0 < Z) (hne : 2 * (1 - v) ≠ 0) (hne1 : 4 * (1 - v) ≠ 0)
    (erg : rg = 1 + (1 + v) * (1 / Z - 1) / (2 * (1 - v))) :
    (2 - 6 * v + 2 * (1 + v) / Z) / (4 * (1 - v)) = rg := by
  subst erg
  grind

/-- When the Zener ratio equals (1 + v)/(3v − 1), the curvature ratio is zero. The equation states this with 1 added to both sides. -/
theorem curvature_ratio_zero_at_critical_zener_ratio (v : ℝ) (hv : 0 < v) (hne : 2 * (1 - v) ≠ 0) (hne1 : (1 + v) / (3 * v - 1) ≠ 0)
    (hne2 : 3 * v - 1 ≠ 0) :
    1 + (1 + v) * (1 / ((1 + v) / (3 * v - 1)) - 1) / (2 * (1 - v)) + 1 = 1 := by
  grind

end CurvatureRatioOfAFilmCoated
